import Mathlib

/-!
# Threshold temperature of the carbothermal reduction of silica

Silica reacts with graphite by SiO₂(s) + 3 C(s) ⇌ SiC(s) + 2 CO(g) at CO partial pressure p. The gas is ideal, and the solids are pure phases of unit activity with pressure-independent Gibbs energies. Hs and Ss are the standard enthalpy and entropy per mole of reaction at p₀ = 1000 mbar, both taken as positive and independent of temperature. Rs is the gas constant, Ts the absolute temperature, and xs = ln(p/p₀).

Since two moles of CO form, the reaction Gibbs energy is ΔG = Hs − Ts·Ss + 2·Rs·Ts·xs; this expression is taken as given. The threshold temperature, at which the four phases coexist, is T_eq = Hs/(Ss − 2·Rs·xs). Wherever T_eq appears, its denominator is assumed to be nonzero.
-/

open Real

namespace ThresholdTemperatureOfTheCarbothermalReduction

/-- The reaction Gibbs energy is zero at the temperature T_eq = Hs/(Ss − 2·Rs·xs). -/
theorem reaction_gibbs_energy_vanishes_at_threshold (Hs Ss Rs xs : ℝ) (hHs : 0 < Hs) (hSs : 0 < Ss) (hRs : 0 < Rs)
    (hne : Ss - 2 * Rs * xs ≠ 0) :
    Hs - Hs / (Ss - 2 * Rs * xs) * Ss + 2 * Rs * (Hs / (Ss - 2 * Rs * xs)) * xs = 0 := by
  field_simp
  ring

/-- At temperature Ts, the reaction Gibbs energy equals Hs·(1 − Ts/T_eq), where T_eq is the threshold temperature at the same CO pressure. -/
theorem reaction_gibbs_energy_in_terms_of_threshold (Hs Ss Rs Ts xs : ℝ) (hHs : 0 < Hs) (hSs : 0 < Ss) (hRs : 0 < Rs) (hTs : 0 < Ts)
    (hne : Hs / (Ss - 2 * Rs * xs) ≠ 0) (hne1 : Ss - 2 * Rs * xs ≠ 0) :
    Hs - Ts * Ss + 2 * Rs * Ts * xs = Hs * (1 - Ts / (Hs / (Ss - 2 * Rs * xs))) := by
  field_simp
  ring

/-- The reaction entropy at fixed CO pressure, −∂ΔG/∂Ts, equals Ss − 2·Rs·xs, the denominator of T_eq. -/
theorem reaction_entropy_at_actual_pressure (Hs Ss Rs Ts xs : ℝ) (hHs : 0 < Hs) (hSs : 0 < Ss) (hRs : 0 < Rs) (hTs : 0 < Ts) :
    -deriv (fun Ts ↦ Hs - Ts * Ss + 2 * Rs * Ts * xs) Ts = Ss - 2 * Rs * xs := by
  have hder : HasDerivAt (fun Ts ↦ Hs - Ts * Ss + 2 * Rs * Ts * xs) _ Ts :=
    (((hasDerivAt_id' _).mul_const Ss).const_sub Hs).fun_add (((hasDerivAt_id' _).const_mul (2 * Rs)).mul_const xs)
  rw [hder.deriv]
  ring

/-- The derivative of the threshold temperature with respect to xs = ln(p/p₀) is 2·Rs·T_eq²/Hs. -/
theorem threshold_derivative_wrt_log_pressure (Hs Ss Rs xs : ℝ) (hHs : 0 < Hs) (hSs : 0 < Ss) (hRs : 0 < Rs)
    (hne : Ss - 2 * Rs * xs ≠ 0) :
    deriv (fun xs ↦ Hs / (Ss - 2 * Rs * xs)) xs = 2 * Rs * (Hs / (Ss - 2 * Rs * xs)) ^ 2 / Hs := by
  have hder : HasDerivAt (fun xs ↦ Hs / (Ss - 2 * Rs * xs)) _ xs :=
    (hasDerivAt_const _ Hs).fun_div (((hasDerivAt_id' _).const_mul (2 * Rs)).const_sub Ss) hne
  rw [hder.deriv]
  field_simp
  ring

end ThresholdTemperatureOfTheCarbothermalReduction
